import Mathlib

/-!
# Rotation terms in a linear model of wafer alignment

A wafer carries alignment marks at known nominal positions, with the origin at the wafer centre, x to the right and y upward. The displacement (u, v) of a mark at (x, y) is taken to follow, apart from noise, the linear model u = Tx + M·x − θ·y, v = Ty + M·y + θ·x. Here Tx and Ty are translations, M is the magnification and θ is the counterclockwise rotation.

In the theorems, xs and ys are the nominal x and y coordinates of a mark, and ph is the angle, in radians, of a counterclockwise rotation about the wafer centre. The rotated mark lies at (xs·cos ph − ys·sin ph, xs·sin ph + ys·cos ph). The derivatives are taken with respect to ph at ph = 0, with xs and ys fixed, and give the coefficients of θ in the model.
-/

open Real

namespace RotationTermsInALinearModel

/-- The x coordinate of the rotated mark, xs·cos ph − ys·sin ph, has derivative −ys with respect to the rotation angle ph at ph = 0. -/
theorem rotated_mark_x_deriv_at_zero_angle_eq_neg_y (xs ys : ℝ) :
    deriv (fun ph ↦ xs * cos ph - ys * sin ph) 0 = -ys := by
  have hder : HasDerivAt (fun ph ↦ xs * cos ph - ys * sin ph) _ 0 :=
    ((hasDerivAt_id' _).cos.const_mul xs).fun_sub ((hasDerivAt_id' _).sin.const_mul ys)
  rw [hder.deriv]
  norm_num

/-- The y coordinate of the rotated mark, xs·sin ph + ys·cos ph, has derivative xs with respect to the rotation angle ph at ph = 0. -/
theorem rotated_mark_y_deriv_at_zero_angle_eq_x (xs ys : ℝ) :
    deriv (fun ph ↦ xs * sin ph + ys * cos ph) 0 = xs := by
  have hder : HasDerivAt (fun ph ↦ xs * sin ph + ys * cos ph) _ 0 :=
    ((hasDerivAt_id' _).sin.const_mul xs).fun_add ((hasDerivAt_id' _).cos.const_mul ys)
  rw [hder.deriv]
  norm_num

end RotationTermsInALinearModel
